import Mathlib

/-!
# Shadowing of ions and inhibitor in a plasma-etched silicon trench

A long, vertical-walled silicon trench has aspect ratio a = (mask thickness + etched depth)/width. Ions etch its floor and a neutral inhibitor deposits there; both fly straight and are lost at the walls. The floor-averaged rate is R = Y·Jᵢ·fᵢ − D·Jₚ·fₚ, where Jᵢ, Jₚ are the open-surface ion and inhibitor fluxes, fᵢ, fₚ the fractions reaching the floor, and Y, D the constant volumes removed and deposited per particle. Define rr = D·Jₚ/(Y·Jᵢ).

A trajectory's slope u is its cross-trench velocity divided by its downward velocity. Each fraction is the integral of 1 − a|u| against the slope distribution over |u| < 1/a. The inhibitor is isotropic. The ions, with transverse temperature Tᵢ and sheath voltage V, have mean absolute slope sg = √(kTᵢ/(πeV)) (k: Boltzmann's constant, e: elementary charge). For shallow trenches, fᵢ ≈ 1 − sg·a.
-/

open Real

namespace ShadowingOfIonsAndInhibitorIn

/-- For a > 0, the inhibitor transmission 1/√(1 + a²) − a·(1 − a/√(1 + a²)) simplifies to √(1 + a²) − a. Here 1/√(1 + a²) and 1 − a/√(1 + a²) are the integrals over |u| < 1/a of the slope distribution and of |u| times it, taken as given. -/
theorem inhibitor_transmission_simplifies (a : ℝ) (ha : 0 < a) :
    1 / √(1 + a ^ 2) - a * (1 - a / √(1 + a ^ 2)) = √(1 + a ^ 2) - a := by
  grind

/-- For positive sg and rr, the normalised etch rate R/(Y·Jᵢ) = 1 − sg·a − rr·(√(1 + a²) − a), with the ion transmission taken as 1 − sg·a, has derivative rr − sg with respect to the aspect ratio a at a = 0. -/
theorem initial_slope_of_normalised_etch_rate (sg rr : ℝ) (hsg : 0 < sg) (hrr : 0 < rr) :
    deriv (fun a ↦ 1 - sg * a - rr * (√(1 + a ^ 2) - a)) 0 = rr - sg := by
  have hder : HasDerivAt (fun a ↦ 1 - sg * a - rr * (√(1 + a ^ 2) - a)) _ 0 :=
    (((hasDerivAt_id' _).const_mul sg).const_sub 1).fun_sub ((((((hasDerivAt_id' _).fun_pow 2).const_add 1).sqrt (by positivity)).fun_sub (hasDerivAt_id' _)).const_mul rr)
  rw [hder.deriv]
  ring

end ShadowingOfIonsAndInhibitorIn
